import Mathlib

/-!
# Elastic energy of closing the gap between two wavy wafers

Two wafers with parallel sinusoidal ridges are brought into full contact. Each is a homogeneous, isotropic, linearly elastic half-space in plane strain; slopes are small and the interface carries no shear. Ea, Eb are their Young's moduli and na, nb their Poisson ratios. The combined modulus, written Ecs or Ecomb, is 1/((1 − na²)/Ea + (1 − nb²)/Eb). The ridges have period lm and wavenumber k = 2π/lm; Am is half the peak-to-valley variation of the gap.

It is taken as given that a pressure p0·cos(kx) displaces a surface of modulus E and Poisson ratio ν with amplitude 2(1 − ν²)p0/(Ek), storing the energy (1 − ν²)p0²/(2Ek) per area. Ey denotes the coefficient π·Ecomb/4: reversible debonding takes the work per area W − Ey·Am²/lm, where W is the work per area to part flat faces.
-/

open Real

namespace ElasticEnergyOfClosingTheGap

/-- The elastic energies per area of the two wafers under the same pressure amplitude p0 add up to p0²/(2·Ecs·k), where Ecs is the combined modulus. -/
theorem stored_energies_add_via_combined_modulus (k p0 Ea Eb na nb Ecs Uboth : ℝ) (hk : 0 < k) (hp0 : 0 < p0) (hEa : 0 < Ea)
    (hEb : 0 < Eb) (hna : 0 < na) (hnb : 0 < nb)
    (hne : (1 - na ^ 2) / Ea + (1 - nb ^ 2) / Eb ≠ 0) (hne1 : 2 * Ecs * k ≠ 0)
    (eEcs : Ecs = 1 / ((1 - na ^ 2) / Ea + (1 - nb ^ 2) / Eb))
    (eUboth : Uboth = (1 - na ^ 2) * p0 ^ 2 / (2 * Ea * k) + (1 - nb ^ 2) * p0 ^ 2 / (2 * Eb * k)) :
    Uboth = p0 ^ 2 / (2 * Ecs * k) := by
  subst eUboth eEcs
  field_simp

/-- For the pressure amplitude p0 = π·Ecomb·Am/lm and k = 2π/lm, the summed displacement amplitude 2·p0/(Ecomb·k) of the two surfaces equals the gap amplitude Am. -/
theorem closing_pressure_displacement_eq_gap_amplitude (Am lm Ecomb : ℝ) (hAm : 0 < Am) (hlm : 0 < lm) (hEcomb : 0 < Ecomb) :
    2 * (π * Ecomb * Am / lm) / (Ecomb * (2 * π / lm)) = Am := by
  field_simp

/-- At the gap-closing pressure amplitude p0 = π·Ecomb·Am/lm, with k = 2π/lm, the stored energy per area p0²/(2·Ecomb·k) equals π·Ecomb·Am²/(4·lm). -/
theorem stored_energy_at_closing_pressure (Am lm Ecomb : ℝ) (hAm : 0 < Am) (hlm : 0 < lm) (hEcomb : 0 < Ecomb) :
    (π * Ecomb * Am / lm) ^ 2 / (2 * Ecomb * (2 * π / lm)) = π * Ecomb * Am ^ 2 / (4 * lm) := by
  field_simp
  ring

/-- At fixed Ey and period lm, the derivative of the stored energy per area Ey·Am²/lm with respect to the gap amplitude Am is 2·Ey·Am/lm. -/
theorem deriv_stored_energy_wrt_gap_amplitude (Ey Am lm : ℝ) (hEy : 0 < Ey) (hAm : 0 < Am) (hlm : 0 < lm) :
    deriv (fun Am ↦ Ey * Am ^ 2 / lm) Am = 2 * Ey * Am / lm := by
  have hder : HasDerivAt (fun Am ↦ Ey * Am ^ 2 / lm) _ Am :=
    (((hasDerivAt_id' _).fun_pow 2).const_mul Ey).div_const lm
  rw [hder.deriv]
  ring

end ElasticEnergyOfClosingTheGap
